import Mathlib

/-!
# Pairing kernels of four Moore–Read quasiholes

Four quasiholes are pinned in the Moore–Read (Pfaffian) state at filling ν = 5/2. Their positions are y1, y2, y3, y4, and z, w are the coordinates of two electrons. Physically these are complex coordinates in the plane; the theorems take them as real numbers.

Each splitting ab|cd of the quasiholes into two pairs has the kernel

K(z, w) = (z − ya)(z − yb)(w − yc)(w − yd) + (w − ya)(w − yb)(z − yc)(z − yd).

For an even number of electrons, the splitting's wave function is the Pfaffian of K(zᵢ, zⱼ)/(zᵢ − zⱼ), with zᵢ the coordinate of electron i, times a factor common to all splittings. KA, KB and KC are the kernels of 12|34, 13|24 and 14|23. The identities below are algebraic steps toward the linear relation among the three wave functions.
-/

open Real

namespace PairingKernelsOfFourMooreRead

/-- When both electron coordinates equal z, the kernel of the splitting 13|24 is 2(z − y1)(z − y2)(z − y3)(z − y4). -/
theorem kernel_13_24_at_equal_coordinates (z y1 y2 y3 y4 : ℝ) :
    (z - y1) * (z - y3) * (z - y2) * (z - y4) + (z - y1) * (z - y3) * (z - y2) * (z - y4) = 2 * (z - y1) * (z - y2) * (z - y3) * (z - y4) := by
  ring

/-- At z = y1 and w = y2, the kernel of the splitting 13|24 equals −(y1 − y2)²(y1 − y4)(y2 − y3). -/
theorem kernel_13_24_at_first_two_quasiholes (y1 y2 y3 y4 : ℝ) :
    (y1 - y1) * (y1 - y3) * (y2 - y2) * (y2 - y4) + (y2 - y1) * (y2 - y3) * (y1 - y2) * (y1 - y4) = (-(y1 - y2) ^ 2) * (y1 - y4) * (y2 - y3) := by
  ring

/-- At z = y1 and w = y2, the kernel of the splitting 14|23 equals −(y1 − y2)²(y1 − y3)(y2 − y4). -/
theorem kernel_14_23_at_first_two_quasiholes (y1 y2 y3 y4 : ℝ) :
    (y1 - y1) * (y1 - y4) * (y2 - y2) * (y2 - y3) + (y2 - y1) * (y2 - y4) * (y1 - y2) * (y1 - y3) = (-(y1 - y2) ^ 2) * (y1 - y3) * (y2 - y4) := by
  ring

/-- The kernel of the splitting 13|24 equals the kernel of 12|34 minus (y1 − y4)(y2 − y3)(z − w)². -/
theorem kernel_13_24_in_terms_of_kernel_12_34 (z w y1 y2 y3 y4 KA KB : ℝ)
    (eKA : KA = (z - y1) * (z - y2) * (w - y3) * (w - y4) + (w - y1) * (w - y2) * (z - y3) * (z - y4))
    (eKB : KB = (z - y1) * (z - y3) * (w - y2) * (w - y4) + (w - y1) * (w - y3) * (z - y2) * (z - y4)) :
    KB = KA - (y1 - y4) * (y2 - y3) * (z - w) ^ 2 := by
  subst eKB eKA
  ring

/-- The kernel of the splitting 14|23 equals the kernel of 12|34 minus (y1 − y3)(y2 − y4)(z − w)². -/
theorem kernel_14_23_in_terms_of_kernel_12_34 (z w y1 y2 y3 y4 KA KC : ℝ)
    (eKA : KA = (z - y1) * (z - y2) * (w - y3) * (w - y4) + (w - y1) * (w - y2) * (z - y3) * (z - y4))
    (eKC : KC = (z - y1) * (z - y4) * (w - y2) * (w - y3) + (w - y1) * (w - y4) * (z - y2) * (z - y3)) :
    KC = KA - (y1 - y3) * (y2 - y4) * (z - w) ^ 2 := by
  subst eKC eKA
  ring

/-- For each splitting, multiply the position differences within its two pairs. The product for 13|24 minus the product for 14|23 equals the product for 12|34. -/
theorem pair_difference_products_relation (y1 y2 y3 y4 : ℝ) :
    (y1 - y3) * (y2 - y4) - (y1 - y4) * (y2 - y3) = (y1 - y2) * (y3 - y4) := by
  ring

end PairingKernelsOfFourMooreRead
